import Mathlib

/-!
# View factor from a wafer element to a coaxial disc: algebraic identities

A flat wafer faces a parallel, coaxial circular window of radius a across a gap h. The surfaces are diffuse and the gas is transparent. The view factor Fs is the fraction of the radiation leaving a wafer element, at distance r from the axis, that reaches the window directly. Its closed form is taken as given here: Fs = (1 − Ns/Ds)/2, with Ns = h² + r² − a² and Ds = √((h² + r² + a²)² − 4r²a²).

In the underlying integral over the window, u is the squared distance of a window point from the axis. That point's squared distance from the element is A − B cos φ, where φ is their relative azimuth, A = u + h² + r² and B = 2r√u. Qs = A² − B² appears in the denominator after integrating over φ.
-/

open Real

namespace ViewFactorFromAWaferElement

/-- Completing the square in u turns the quadratic Qs = (u + h² + r²)² − 4r²u into (u + h² − r²)² + 4h²r². -/
theorem radial_integrand_quadratic_completed_square (h r u Qs : ℝ) (hh : 0 < h) (hr : 0 < r) (hu : 0 < u)
    (eQs : Qs = (u + h ^ 2 + r ^ 2) ^ 2 - 4 * r ^ 2 * u) :
    Qs = (u + h ^ 2 - r ^ 2) ^ 2 + 4 * h ^ 2 * r ^ 2 := by
  subst eQs
  ring

/-- The view factor Fs = (1 − Ns/Ds)/2 can be written as 2a²h²/(Ds(Ds + Ns)), provided the denominators are nonzero. -/
theorem view_factor_rationalized_form (a h r Ds Ns Fs : ℝ) (ha : 0 < a) (hh : 0 < h) (hr : 0 < r) (hne : Ds ≠ 0)
    (hne1 : Ds * (Ds + Ns) ≠ 0)
    (eDs : Ds = √((h ^ 2 + r ^ 2 + a ^ 2) ^ 2 - 4 * r ^ 2 * a ^ 2))
    (eNs : Ns = h ^ 2 + r ^ 2 - a ^ 2) (eFs : Fs = (1 - Ns / Ds) / 2) :
    Fs = 2 * a ^ 2 * h ^ 2 / (Ds * (Ds + Ns)) := by
  subst eFs eNs eDs
  grind

/-- The expression 2h²/(Ds(Ds + Ns)) for Fs/a², evaluated at window radius a = 0 with its denominator assumed nonzero, equals h²/(h² + r²)². -/
theorem view_factor_per_squared_radius_expression_at_zero_radius (h r : ℝ) (hh : 0 < h) (hr : 0 < r)
    (hne : √((h ^ 2 + r ^ 2 + 0 ^ 2) ^ 2 - 4 * r ^ 2 * 0 ^ 2) * (√((h ^ 2 + r ^ 2 + 0 ^ 2) ^ 2 - 4 * r ^ 2 * 0 ^ 2) + (h ^ 2 + r ^ 2 - 0 ^ 2)) ≠ 0) :
    2 * h ^ 2 / (√((h ^ 2 + r ^ 2 + 0 ^ 2) ^ 2 - 4 * r ^ 2 * 0 ^ 2) * (√((h ^ 2 + r ^ 2 + 0 ^ 2) ^ 2 - 4 * r ^ 2 * 0 ^ 2) + (h ^ 2 + r ^ 2 - 0 ^ 2))) = h ^ 2 / (h ^ 2 + r ^ 2) ^ 2 := by
  grind

/-- When the gap equals the window radius, h = a, the closed form of the view factor reduces to (1 − r²/√(r⁴ + 4a⁴))/2. -/
theorem view_factor_when_gap_equals_window_radius (a r : ℝ) (ha : 0 < a) (hr : 0 < r)
    (hne : √((a ^ 2 + r ^ 2 + a ^ 2) ^ 2 - 4 * r ^ 2 * a ^ 2) ≠ 0) :
    (1 - (a ^ 2 + r ^ 2 - a ^ 2) / √((a ^ 2 + r ^ 2 + a ^ 2) ^ 2 - 4 * r ^ 2 * a ^ 2)) / 2 = (1 - r ^ 2 / √(r ^ 4 + 4 * a ^ 4)) / 2 := by
  ring

end ViewFactorFromAWaferElement
